import Mathlib

/-!
# Frenkel pairs in AgBr: formation entropy, formation enthalpy and thermal expansion

Dilute, non-interacting silver Frenkel pairs are in equilibrium in solid AgBr at fixed pressure. The Gibbs energy of formation per pair, without the entropy of choosing the sites, is modelled as g(T) = h0 − T·s0 + C·(T − T0 − T·log(T/T0)). Here T is the temperature, T0 a reference temperature, h0 and s0 the formation enthalpy and entropy per pair at T0, and C the constant formation heat capacity per pair. gs is the value of g at T.

For the number of pairs per actual crystal volume, k is Boltzmann's constant, b = 1/(kT), and al is the volumetric thermal expansion coefficient (1/v)(∂v/∂T) at fixed pressure, with v the cell volume. al is taken as constant, so expansion from T0 to T adds −al·(T − T0) to the logarithm of this density.
-/

open Real

namespace FrenkelPairsInAgbrFormationEntropy

/-- For the model Gibbs energy g(T), the formation entropy −dg/dT per Frenkel pair is s0 + C·log(T/T0). -/
theorem formation_entropy_from_gibbs_energy (T T0 C h0 s0 : ℝ) (hT : 0 < T) (hT0 : 0 < T0) (hC : 0 < C) (hh0 : 0 < h0) (hs0 : 0 < s0) :
    -deriv (fun T ↦ h0 - T * s0 + C * (T - T0 - T * log (T / T0))) T = s0 + C * log (T / T0) := by
  have hder : HasDerivAt (fun T ↦ h0 - T * s0 + C * (T - T0 - T * log (T / T0))) _ T :=
    (((hasDerivAt_id' _).mul_const s0).const_sub h0).fun_add ((((hasDerivAt_id' _).sub_const T0).fun_sub ((hasDerivAt_id' _).fun_mul (((hasDerivAt_id' _).div_const T0).log (by positivity)))).const_mul C)
  rw [hder.deriv]
  field_simp
  ring

/-- For the model Gibbs energy g(T), the formation enthalpy g − T·dg/dT per Frenkel pair is h0 + C·(T − T0). -/
theorem formation_enthalpy_from_gibbs_energy (T T0 C h0 s0 gs : ℝ) (hT : 0 < T) (hT0 : 0 < T0) (hC : 0 < C) (hh0 : 0 < h0)
    (hs0 : 0 < s0) (egs : gs = h0 - T * s0 + C * (T - T0 - T * log (T / T0))) :
    gs - T * deriv (fun T ↦ h0 - T * s0 + C * (T - T0 - T * log (T / T0))) T = h0 + C * (T - T0) := by
  subst egs
  have hder : HasDerivAt (fun T ↦ h0 - T * s0 + C * (T - T0 - T * log (T / T0))) _ T :=
    (((hasDerivAt_id' _).mul_const s0).const_sub h0).fun_add ((((hasDerivAt_id' _).sub_const T0).fun_sub ((hasDerivAt_id' _).fun_mul (((hasDerivAt_id' _).div_const T0).log (by positivity)))).const_mul C)
  rw [hder.deriv]
  field_simp
  ring

/-- The thermal expansion term −al·(T − T0) in the logarithm of the pair density, with T = 1/(k·b), has the derivative al/(k·b²) with respect to b. -/
theorem thermal_expansion_term_in_arrhenius_slope (T0 k b al : ℝ) (hT0 : 0 < T0) (hk : 0 < k) (hb : 0 < b) (hal : 0 < al) :
    deriv (fun b ↦ (-al) * (1 / (k * b) - T0)) b = al / (k * b ^ 2) := by
  have hder : HasDerivAt (fun b ↦ (-al) * (1 / (k * b) - T0)) _ b :=
    (((hasDerivAt_const _ 1).fun_div ((hasDerivAt_id' _).const_mul k) (by positivity)).sub_const T0).const_mul (-al)
  rw [hder.deriv]
  field_simp
  ring

end FrenkelPairsInAgbrFormationEntropy
